import Mathlib

/-!
# Stored charge of a thyristor during a linear current fall

A thyristor carries the steady current J until time t = 0; then its current falls linearly as J − k·t, where k > 0 is the magnitude of the slope. The stored charge is the excess hole charge of both bases. Excess holes recombine with one constant lifetime T, and the emitters are ideal: the current is carried by holes alone at the anode junction and by electrons alone at the cathode junction. The stored charge therefore changes at the rate given by the current minus the charge divided by T. Qs is the stored charge at time t during the fall, and Qz is the stored charge when the current reaches zero, at t = J/k. The ratio x = J/(k·T) is the duration of the fall in units of the lifetime, and (1 − exp(−x))/x is Qz as a fraction of the steady charge J·T.
-/

open Real

namespace StoredChargeOfAThyristorDuring

/-- The time derivative of the stored charge given by the formula for Qs equals the current J − k·t minus the recombination term Qs/T. -/
theorem stored_charge_satisfies_charge_balance (t T J k Qs : ℝ) (ht : 0 < t) (hT : 0 < T) (hJ : 0 < J) (hk : 0 < k)
    (eQs : Qs = T * (J - k * t) + k * T ^ 2 * (1 - exp ((-t) / T))) :
    deriv (fun t ↦ T * (J - k * t) + k * T ^ 2 * (1 - exp ((-t) / T))) t = J - k * t - Qs / T := by
  subst eQs
  have hder : HasDerivAt (fun t ↦ T * (J - k * t) + k * T ^ 2 * (1 - exp ((-t) / T))) _ t :=
    ((((hasDerivAt_id' _).const_mul k).const_sub J).const_mul T).fun_add ((((hasDerivAt_id' _).fun_neg.div_const T).exp.const_sub 1).const_mul (k * T ^ 2))
  rw [hder.deriv]
  field_simp
  ring

/-- At t = 0 the formula for the stored charge gives the steady charge J·T. -/
theorem stored_charge_at_start_of_fall (T J k : ℝ) (hT : 0 < T) (hJ : 0 < J) (hk : 0 < k) :
    T * (J - k * 0) + k * T ^ 2 * (1 - exp ((-0) / T)) = J * T := by
  simp
  ring

/-- At t = J/k, when the current is zero, the formula for the stored charge gives Qz = k·T²·(1 − exp(−J/(k·T))). -/
theorem stored_charge_at_current_zero (T J k Qz : ℝ) (hT : 0 < T) (hJ : 0 < J) (hk : 0 < k)
    (eQz : Qz = k * T ^ 2 * (1 - exp ((-J) / (k * T)))) :
    T * (J - k * (J / k)) + k * T ^ 2 * (1 - exp ((-(J / k)) / T)) = Qz := by
  subst eQz
  field_simp
  ring

/-- For x > 0, the derivative of the charge fraction (1 − exp(−x))/x with respect to x is ((1 + x)·exp(−x) − 1)/x². -/
theorem deriv_remaining_charge_fraction (x : ℝ) (hx : 0 < x) :
    deriv (fun x ↦ (1 - exp (-x)) / x) x = ((1 + x) * exp (-x) - 1) / x ^ 2 := by
  have hder : HasDerivAt (fun x ↦ (1 - exp (-x)) / x) _ x :=
    ((hasDerivAt_id' _).fun_neg.exp.const_sub 1).fun_div (hasDerivAt_id' _) (by positivity)
  rw [hder.deriv]
  ring

end StoredChargeOfAThyristorDuring
